import Mathlib

/-!
# Densification of a sintering film on a rigid substrate

An isotropic, linear viscous porous film sinters at constant temperature. A rigid substrate holds it in plane, and its top face is free. Its densification rate, divided by that of a free body at the same density and in the same state, is (1 + ν)/(3(1 − ν)), with ν the viscous Poisson ratio.

Kb and Gs are the bulk and shear viscosities, and Rg is the rate ratio written in terms of them. Under Skorohod's laws, y is the relative density, Gy and Ky are the shear and bulk viscosities divided by the constant shear viscosity η of the dense solid, nuy is the viscous Poisson ratio and Ry the rate ratio.

For the course in time, the sintering stress is Σ₀ρ² at relative density ρ, with Σ₀ constant. q is the initial relative density, tau is the time multiplied by 3Σ₀/(4η), and yt is the relative density at tau.
-/

open Real

namespace DensificationOfASinteringFilmOn

/-- With the viscous Poisson ratio ν expressed through the bulk and shear viscosities, the rate ratio (1 + ν)/(3(1 − ν)) equals 1/(1 + 4Gs/(3Kb)). -/
theorem rate_ratio_from_bulk_and_shear_viscosity (Kb Gs Rg : ℝ) (hKb : 0 < Kb) (hGs : 0 < Gs)
    (hne : 3 * (1 - (3 * Kb - 2 * Gs) / (2 * (3 * Kb + Gs))) ≠ 0)
    (eRg : Rg = 1 / (1 + 4 * Gs / (3 * Kb))) :
    (1 + (3 * Kb - 2 * Gs) / (2 * (3 * Kb + Gs))) / (3 * (1 - (3 * Kb - 2 * Gs) / (2 * (3 * Kb + Gs)))) = Rg := by
  subst eRg
  grind

/-- Under Skorohod's laws for the viscosities, the ratio of the held film's densification rate to the free rate equals the relative density. -/
theorem skorohod_rate_ratio_eq_relative_density (y Gy Ky nuy Ry : ℝ) (hy : 0 < y) (hne : 3 * (1 - y) ≠ 0) (hne1 : 2 * (3 * Ky + Gy) ≠ 0)
    (hne2 : 3 * (1 - nuy) ≠ 0) (eGy : Gy = y ^ 2) (eKy : Ky = 4 * y ^ 3 / (3 * (1 - y)))
    (enuy : nuy = (3 * Ky - 2 * Gy) / (2 * (3 * Ky + Gy)))
    (eRy : Ry = (1 + nuy) / (3 * (1 - nuy))) :
    Ry = y := by
  subst eRy enuy eKy eGy
  grind

/-- Under Skorohod's laws, the viscous Poisson ratio at relative density y is (3y − 1)/(3y + 1). -/
theorem skorohod_viscous_poisson_ratio (y Gy Ky nuy : ℝ) (hy : 0 < y) (hne : 3 * (1 - y) ≠ 0) (hne1 : 2 * (3 * Ky + Gy) ≠ 0)
    (eGy : Gy = y ^ 2) (eKy : Ky = 4 * y ^ 3 / (3 * (1 - y)))
    (enuy : nuy = (3 * Ky - 2 * Gy) / (2 * (3 * Ky + Gy))) :
    nuy = (3 * y - 1) / (3 * y + 1) := by
  subst enuy eKy eGy
  grind

/-- The relative density yt = q/(q + (1 − q)e^(−tau)) of the held film has the derivative yt(1 − yt) with respect to the scaled time tau. -/
theorem film_density_satisfies_logistic_rate_equation (tau q yt : ℝ) (htau : 0 < tau) (hq : 0 < q) (hne : q + (1 - q) * exp (-tau) ≠ 0)
    (eyt : yt = q / (q + (1 - q) * exp (-tau))) :
    deriv (fun tau ↦ q / (q + (1 - q) * exp (-tau))) tau = yt * (1 - yt) := by
  subst eyt
  have hder : HasDerivAt (fun tau ↦ q / (q + (1 - q) * exp (-tau))) _ tau :=
    (hasDerivAt_const _ q).fun_div (((hasDerivAt_id' _).fun_neg.exp.const_mul (1 - q)).const_add q) hne
  rw [hder.deriv]
  field_simp
  ring

end DensificationOfASinteringFilmOn
